import Mathlib

/-!
# Variance of the number of hops in a biased crossing of an oxide

Holes cross an oxide by independent hops between planes of spacing b, forward with probability p and backward with probability q = 1 − p < p. The planes continue without end behind the start, and a hole is collected after a net advance L. In the theorems, bb is the bias β = p − q, and n is the number of plane spacings to cross, N = L/b (not the number of hops).

The number of hops needed to first gain one plane has the generating function f(z), with f = z(p + qf²). Taken as given are its derivatives f′(1) = 1/β and f″(1) = 4q/β² + 2q/β³, where 2q = 1 − β. A crossing consists of N independent such stages, whose means and variances add. The theorems verify the algebra for positive real bb and n.
-/

open Real

namespace VarianceOfTheNumberOfHops

/-- With f′(1) = 1/β and f″(1) = 2(1 − β)/β² + (1 − β)/β³, the variance f″(1) + f′(1) − f′(1)² of the number of hops needed to gain one plane simplifies to (1 − β²)/β³. -/
theorem variance_of_hops_to_gain_one_plane (bb : ℝ) (hbb : 0 < bb) :
    2 * (1 - bb) / bb ^ 2 + (1 - bb) / bb ^ 3 + 1 / bb - 1 / bb ^ 2 = (1 - bb ^ 2) / bb ^ 3 := by
  field_simp
  ring

/-- The variance N(1 − β²)/β³ of the number of hops in a crossing, divided by the square of the mean N/β, equals 1/(βN) − β/N. -/
theorem relative_variance_of_hops_in_crossing (bb n : ℝ) (hbb : 0 < bb) (hn : 0 < n) :
    n * (1 - bb ^ 2) / bb ^ 3 / (n / bb) ^ 2 = 1 / (bb * n) - bb / n := by
  field_simp

end VarianceOfTheNumberOfHops
